import Mathlib

/-!
# Jahn–Teller factors of the A and C bands of an s² ion, and the elastic energy of the active strains

An s² ion on a cubic site, as in KCl:In⁺, has s² → sp absorption bands A and C. Spin–orbit coupling gives the states A = μ|³T₁u⟩ + ν|¹T₁u⟩ and C = −ν|³T₁u⟩ + μ|¹T₁u⟩; r = μ²/ν² is the ratio of their squared dipole elements, C over A. For a linear, spin-independent lattice coupling, kept to first order within each level, each band carries the Jahn–Teller matrix of one p electron times a factor, taken here as given: g_A = (2 − r)/(2(r + 1)), g_C = (2r − 1)/(2(r + 1)).

The distortion is modelled as a uniform traceless strain with dimensionless coordinates q2, q3 (e_g) and q4, q5, q6 (t₂g). The diagonal strains are exx, eyy, ezz; the engineering shear strains (yz, zx, xy) are 2·q4/√2, 2·q5/√2, 2·q6/√2. The cubic elastic constants are c11, c12, c44.
-/

open Real

namespace JahnTellerFactorsOfTheA

/-- For every positive dipole ratio r, the Jahn–Teller factors of the A and C bands add up to g_A + g_C = 1/2. -/
theorem jahn_teller_factors_sum_to_half (r : ℝ) (hr : 0 < r) :
    (2 - r) / (2 * (r + 1)) + (2 * r - 1) / (2 * (r + 1)) = 1 / 2 := by
  field_simp
  ring

/-- For every positive dipole ratio r, the squared Jahn–Teller factors differ by g_C² − g_A² = 3(r − 1)/(4(r + 1)). -/
theorem difference_of_squared_jahn_teller_factors (r : ℝ) (hr : 0 < r) :
    ((2 * r - 1) / (2 * (r + 1))) ^ 2 - ((2 - r) / (2 * (r + 1))) ^ 2 = 3 * (r - 1) / (4 * (r + 1)) := by
  field_simp
  ring

/-- For the traceless strain with e_g coordinates q2, q3 and t₂g coordinates q4, q5, q6, the cubic elastic energy density equals ½(c11 − c12)(q2² + q3²) + c44(q4² + q5² + q6²). -/
theorem cubic_elastic_energy_density_in_symmetry_coordinates (q2 q3 q4 q5 q6 c11 c12 c44 exx eyy ezz : ℝ) (eexx : exx = q2 / √2 - q3 / √6)
    (eeyy : eyy = (-q2) / √2 - q3 / √6) (eezz : ezz = 2 * q3 / √6) :
    c11 / 2 * (exx ^ 2 + eyy ^ 2 + ezz ^ 2) + c12 * (exx * eyy + eyy * ezz + ezz * exx) + c44 / 2 * ((2 * q4 / √2) ^ 2 + (2 * q5 / √2) ^ 2 + (2 * q6 / √2) ^ 2) = (c11 - c12) / 2 * (q2 ^ 2 + q3 ^ 2) + c44 * (q4 ^ 2 + q5 ^ 2 + q6 ^ 2) := by
  subst eezz eeyy eexx
  grind

end JahnTellerFactorsOfTheA
